import Mathlib

/-!
# Aberration of a thick pellicle after refocusing with the mask

A homogeneous, lossless, plane-parallel pellicle of thickness tp and refractive index nr (also written nq), surrounded by index 1, stands between a mask and an aberration-free projection lens. The light is monochromatic; multiple reflections are neglected. A plane wave leaves the mask at an angle to the axis with sine x. At the pupil edge, x equals sq = NA/M, the wafer-side numerical aperture over the reduction ratio.

The pellicle adds the optical path tp(√(nr² − x²) − √(1 − x²)), which is tp(nr − 1) on axis. Moving the mask away from the lens by the paraxial focus shift tp(1 − 1/nr) adds tp(1 − 1/nr)(√(1 − x²) − 1) relative to the axial wave. The remaining aberration is a series in x²ʲ, indexed by j. The coefficients of vʲ⁺¹ and vʲ in 1 − √(1 − v) have ratio (2j − 1)/(2j + 2).
-/

open Real

namespace AberrationOfAThickPellicleAfter

/-- The path added by the pellicle, minus its axial value, plus the path from moving the mask by the paraxial focus shift tp(1 − 1/nr), equals tp(√(nr² − x²) − nr) + (tp/nr)(1 − √(1 − x²)). -/
theorem residual_aberration_at_paraxial_focus_closed_form (tp x nr : ℝ) (htp : 0 < tp) (hx : 0 < x) (hnr : 0 < nr) :
    tp * (√(nr ^ 2 - x ^ 2) - √(1 - x ^ 2)) - tp * (nr - 1) + tp * (1 - 1 / nr) * (√(1 - x ^ 2) - 1) = tp * (√(nr ^ 2 - x ^ 2) - nr) + tp / nr * (1 - √(1 - x ^ 2)) := by
  ring

/-- At the pupil edge, the pellicle's fourth-order term tp(1 − 1/nq³)sq⁴/8, less the amount tp(1 − 1/nq)sq⁴/8 removed by moving the mask to the paraxial focus, equals the primary spherical aberration tp(nq² − 1)sq⁴/(8nq³). -/
theorem fourth_order_edge_term_after_mask_refocus (tp nq sq : ℝ) (htp : 0 < tp) (hnq : 0 < nq) (hsq : 0 < sq) :
    tp * (1 - 1 / nq ^ 3) * sq ^ 4 / 8 - tp * (1 - 1 / nq) * sq ^ 4 / 8 = tp * (nq ^ 2 - 1) * sq ^ 4 / (8 * nq ^ 3) := by
  field_simp
  ring

/-- For positive j ≠ 1, the ratio (2j − 1)/(2j + 2) of successive coefficients of the square-root series, multiplied by j/(j − 1), equals (2j² − j)/(2j² − 2). -/
theorem binomial_coefficient_ratio_times_j_over_j_sub_one (j : ℝ) (hj : 0 < j) (hne : j - 1 ≠ 0) (hne1 : 2 * j ^ 2 - 2 ≠ 0) :
    (2 * j - 1) / (2 * j + 2) * j / (j - 1) = (2 * j ^ 2 - j) / (2 * j ^ 2 - 2) := by
  grind

end AberrationOfAThickPellicleAfter
